import Mathlib

/-!
# Lithium drift and carrier charge in a planar germanium diode

In a planar p-type germanium diode, lithium ions drift under a constant reverse bias Vs and form a compensated layer, from the n side at position 0 to the p side. The field is taken as Vs divided by the layer width. Electrons and holes are generated uniformly at rate gs per volume, have the same mobility mc, and leave by drift without recombination or injection. Diffusion currents are omitted.

ms is the lithium mobility, ts the drift time, Ls the initial layer width, Ws the layer width and xs a position in the layer. Wt is the width at time ts, xt the position of a drifting ion then, and W1s the ion's constant distance from the p-side edge. es is the elementary charge, ep the absolute permittivity and Ns the acceptor density.
-/

open Real

namespace LithiumDriftAndCarrierChargeIn

/-- If the layer width follows the square-root law √(Ls² + 2·ms·Vs·ts), its growth rate is the lithium mobility times the bias divided by the width. -/
theorem layer_growth_rate_from_square_root_law (Vs ms ts Ls : ℝ) (hVs : 0 < Vs) (hms : 0 < ms) (hts : 0 < ts) (hLs : 0 < Ls) :
    deriv (fun ts ↦ √(Ls ^ 2 + 2 * ms * Vs * ts)) ts = ms * Vs / √(Ls ^ 2 + 2 * ms * Vs * ts) := by
  have hder : HasDerivAt (fun ts ↦ √(Ls ^ 2 + 2 * ms * Vs * ts)) _ ts :=
    (((hasDerivAt_id' _).const_mul (2 * ms * Vs)).const_add (Ls ^ 2)).sqrt (by positivity)
  rw [hder.deriv]
  ring

/-- In the uniform field Vs/Ws, the electron density gs·(Ws − xs)/(mc·Vs/Ws) minus the hole density gs·xs/(mc·Vs/Ws) equals gs·Ws·(Ws − 2·xs)/(mc·Vs). -/
theorem electron_density_minus_hole_density (xs Ws gs mc Vs : ℝ) (hxs : 0 < xs) (hWs : 0 < Ws) (hgs : 0 < gs) (hmc : 0 < mc)
    (hVs : 0 < Vs) :
    gs * (Ws - xs) / (mc * Vs / Ws) - gs * xs / (mc * Vs / Ws) = gs * Ws * (Ws - 2 * xs) / (mc * Vs) := by
  field_simp
  ring

/-- For an ion that moves along with the growing layer's edge, the electron density minus the hole density at the ion's position changes in time at the rate −2·gs·ms·xt/(mc·Wt). -/
theorem rate_of_carrier_density_difference_along_ion_path (gs mc Vs ms ts Ls W1s Wt xt : ℝ) (hgs : 0 < gs) (hmc : 0 < mc) (hVs : 0 < Vs)
    (hms : 0 < ms) (hts : 0 < ts) (hLs : 0 < Ls) (hW1s : 0 < W1s)
    (eWt : Wt = √(Ls ^ 2 + 2 * ms * Vs * ts)) (ext : xt = Wt - W1s) :
    deriv (fun ts ↦ gs * √(Ls ^ 2 + 2 * ms * Vs * ts) * (√(Ls ^ 2 + 2 * ms * Vs * ts) - 2 * (√(Ls ^ 2 + 2 * ms * Vs * ts) - W1s)) / (mc * Vs)) ts = (-2) * gs * ms * xt / (mc * Wt) := by
  subst ext eWt
  have hder : HasDerivAt (fun ts ↦ gs * √(Ls ^ 2 + 2 * ms * Vs * ts) * (√(Ls ^ 2 + 2 * ms * Vs * ts) - 2 * (√(Ls ^ 2 + 2 * ms * Vs * ts) - W1s)) / (mc * Vs)) _ ts :=
    ((((((hasDerivAt_id' _).const_mul (2 * ms * Vs)).const_add (Ls ^ 2)).sqrt (by positivity)).const_mul gs).fun_mul (((((hasDerivAt_id' _).const_mul (2 * ms * Vs)).const_add (Ls ^ 2)).sqrt (by positivity)).fun_sub ((((((hasDerivAt_id' _).const_mul (2 * ms * Vs)).const_add (Ls ^ 2)).sqrt (by positivity)).sub_const W1s).const_mul 2))).div_const (mc * Vs)
  rw [hder.deriv]
  field_simp
  ring

/-- Let the mismatch between the lithium excess over acceptors and the electron excess over holes have the bound 2·gs·ms·τ/mc, with the relaxation time τ = ep/(es·ms·Ns). Multiplied by es·Ws/ep, this gives the bound 2·gs·Ws/(mc·Ns) for the field change across the layer. -/
theorem field_change_bound_from_density_mismatch_bound (Ws gs mc ms es ep Ns : ℝ) (hWs : 0 < Ws) (hgs : 0 < gs) (hmc : 0 < mc) (hms : 0 < ms)
    (hes : 0 < es) (hep : 0 < ep) (hNs : 0 < Ns) :
    es / ep * Ws * 2 * gs * ms * (ep / (es * ms * Ns)) / mc = 2 * gs * Ws / (mc * Ns) := by
  field_simp

end LithiumDriftAndCarrierChargeIn
